import Mathlib

/-!
# Hydrated ions in an electrolyte solution: particle count and the Gibbs–Duhem relation

At fixed temperature and pressure, an electrolyte in water dissociates completely into nn ions per formula unit, and each formula unit binds hh water molecules, independently of concentration. The variable y counts moles of electrolyte per mole of water, bound and free together, and is proportional to the molality. With D = 1 + (nn − hh)·y moles of separate particles per mole of water, the mole fraction of each hydrated ion is proportional to y/D.

The Gibbs–Duhem relation links the water activity a_w to the mean molal activity coefficient γ by d ln a_w = −nn·y·d ln(yγ). An ideal mixture, without hydration or ionic forces, has γ = 1/(1 + nn·y), and Raoult's law reads a_w = 1/(1 + nn·y). In the theorems y, nn and hh are positive, log is the natural logarithm, and derivatives are taken with respect to y.
-/

open Real

namespace HydratedIonsInAnElectrolyteSolution

/-- Per mole of water, the 1 − hh·y moles of free water and the nn·y moles of hydrated ions add up to D = 1 + (nn − hh)·y. -/
theorem free_water_plus_hydrated_ions_count (y hh nn : ℝ) (hy : 0 < y) (hhh : 0 < hh) (hnn : 0 < nn) :
    1 - hh * y + nn * y = 1 + (nn - hh) * y := by
  ring

/-- Where D = 1 + (nn − hh)·y is nonzero, the derivative of ln(y/D) with respect to y is 1/(y·D). Here y/D is the mole fraction of a hydrated ion up to a constant factor. -/
theorem deriv_log_hydrated_ion_mole_fraction (y hh nn : ℝ) (hy : 0 < y) (hhh : 0 < hh) (hnn : 0 < nn) (hne : 1 + (nn - hh) * y ≠ 0)
    (hne1 : y * (1 + (nn - hh) * y) ≠ 0) :
    deriv (fun y ↦ log (y / (1 + (nn - hh) * y))) y = 1 / (y * (1 + (nn - hh) * y)) := by
  have hder : HasDerivAt (fun y ↦ log (y / (1 + (nn - hh) * y))) _ y :=
    ((hasDerivAt_id' _).fun_div (((hasDerivAt_id' _).const_mul (nn - hh)).const_add 1) hne).log (by positivity)
  rw [hder.deriv]
  field_simp
  ring

/-- For the ideal mixture, the molal coefficient γ = 1/(1 + nn·y) and Raoult's water activity a_w = 1/(1 + nn·y) satisfy the Gibbs–Duhem relation: −nn·y times the y-derivative of ln(yγ) equals the y-derivative of ln a_w. -/
theorem ideal_mixture_raoult_law_satisfies_gibbs_duhem (y nn : ℝ) (hy : 0 < y) (hnn : 0 < nn) :
    (-nn) * y * deriv (fun y ↦ log (y / (1 + nn * y))) y = deriv (fun y ↦ log (1 / (1 + nn * y))) y := by
  have hder1 : HasDerivAt (fun y ↦ log (y / (1 + nn * y))) _ y :=
    ((hasDerivAt_id' _).fun_div (((hasDerivAt_id' _).const_mul nn).const_add 1) (by positivity)).log (by positivity)
  have hder2 : HasDerivAt (fun y ↦ log (1 / (1 + nn * y))) _ y :=
    ((hasDerivAt_const _ 1).fun_div (((hasDerivAt_id' _).const_mul nn).const_add 1) (by positivity)).log (by positivity)
  rw [hder1.deriv, hder2.deriv]
  field_simp
  ring

end HydratedIonsInAnElectrolyteSolution
